import Mathlib

/-!
# Reorganisation energy and barrier for electron transfer in a polar oxide

An electron moves between two traps in a uniform, isotropic polar oxide. Electrons respond at once, ions slowly. The relative permittivity is eo with the ions held and es with full response; v0 is the vacuum permittivity. Di and Df are the displacement field at one point before and after the transfer, along a common direction. For displacement D and slow polarisation P, the free energy per volume is taken as (D − P)²/(2·v0·eo) + P²/(2·v0·(es − eo)), and the equilibrium polarisation as (es − eo)·D/es.

Along a polarisation coordinate x, from 0 at the initial equilibrium to 1 at the final one, the free energies of the two charge states are lam·x² and lam·(1 − x)² + dG. Here lam is the outer reorganisation energy, dG the free energy of the final minimum minus that of the initial one, and xc = (1 + dG/lam)/2.
-/

open Real

namespace ReorganisationEnergyAndBarrierForElectron

/-- With the displacement field held at Di, changing the slow polarisation from its equilibrium value for Di to that for Df raises the free energy per volume by (Df − Di)²/(2·v0) · (1/eo − 1/es). -/
theorem reorganisation_energy_density (eo es Di Df v0 : ℝ) (heo : 0 < eo) (hes : 0 < es) (hDi : 0 < Di) (hDf : 0 < Df)
    (hv0 : 0 < v0) (hne : 2 * v0 * (es - eo) ≠ 0) :
    (Di - (es - eo) * Df / es) ^ 2 / (2 * v0 * eo) + ((es - eo) * Df / es) ^ 2 / (2 * v0 * (es - eo)) - ((Di - (es - eo) * Di / es) ^ 2 / (2 * v0 * eo) + ((es - eo) * Di / es) ^ 2 / (2 * v0 * (es - eo))) = (Df - Di) ^ 2 / (2 * v0) * (1 / eo - 1 / es) := by
  field_simp
  ring

/-- For a final minimum above the initial one, the free energies of the two charge states are equal at the coordinate xc. -/
theorem free_energy_curves_cross_at_xc (lam dG xc : ℝ) (hlam : 0 < lam) (hdG : 0 < dG) (exc : xc = (1 + dG / lam) / 2) :
    lam * xc ^ 2 = lam * (1 - xc) ^ 2 + dG := by
  subst exc
  field_simp
  ring

/-- For a final minimum above the initial one, the free energy of the initial charge state at xc, measured from its minimum, is (lam + dG)²/(4·lam). -/
theorem crossing_height_above_initial_minimum (lam dG xc : ℝ) (hlam : 0 < lam) (hdG : 0 < dG) (exc : xc = (1 + dG / lam) / 2) :
    lam * xc ^ 2 = (lam + dG) ^ 2 / (4 * lam) := by
  subst exc
  field_simp
  ring

end ReorganisationEnergyAndBarrierForElectron
